import Mathlib

/-!
# Coarsening of one-dimensional mounds

A film grows in noiseless, volume-conserving fashion with surface current g·m·(1 − m²/ms²) + K·mₓₓ, where m is the slope. Long facets of slopes near ±ms alternate, separated by narrow kinks.

Four successive facets a, b, c, d have factors ea, eb, ec, ed, each exp(−kp·facet length), with kp = √(2g/K). The kink between b (falling, length lb) and c (rising, length la) has muc, the value there of μ, minus the surface current; mum and mup are the values at the previous and next kinks.

In a regular array, el is the facet length; a modulation u makes the lengths el − u, el, el + u, el, repeating. For the array whose lifetime equals the growth time t, w is kp times the facet length, and w + log w is log t plus a constant.
-/

open Real

namespace CoarseningOfOneDimensionalMounds

/-- With the given values of μ at three neighbouring kinks, the velocity of the middle kink, written as the sum of the μ differences over the facet lengths divided by 2·ms, equals an expression in the facet exponentials that no longer contains ms. -/
theorem kink_velocity_from_facet_exponentials (ms g ea eb ec ed la lb muc mum mup : ℝ) (hms : 0 < ms) (hg : 0 < g) (hea : 0 < ea)
    (heb : 0 < eb) (hec : 0 < ec) (hed : 0 < ed) (hla : 0 < la) (hlb : 0 < lb)
    (emuc : muc = 8 * g * ms * (ec - eb)) (emum : mum = (-8) * g * ms * (eb - ea))
    (emup : mup = (-8) * g * ms * (ed - ec)) :
    ((muc - mup) / la + (muc - mum) / lb) / (2 * ms) = 4 * g * ((ed - eb) / la + (ec - ea) / lb) := by
  subst emup emum emuc
  field_simp
  ring

/-- The derivative with respect to u of the modulation's rate of change, taken at u = 0, is 16·g·kp·exp(−kp·el)/el. This is the linear growth rate of the modulation of a regular array. -/
theorem modulation_growth_rate_at_zero_amplitude (g kp el : ℝ) (hg : 0 < g) (hkp : 0 < kp) (hel : 0 < el) :
    deriv (fun u ↦ 8 * g / el * (exp ((-kp) * (el - u)) - exp ((-kp) * (el + u)))) 0 = 16 * g * kp * exp ((-kp) * el) / el := by
  have hder : HasDerivAt (fun u ↦ 8 * g / el * (exp ((-kp) * (el - u)) - exp ((-kp) * (el + u)))) _ 0 :=
    ((((hasDerivAt_id' _).const_sub el).const_mul (-kp)).exp.fun_sub (((hasDerivAt_id' _).const_add el).const_mul (-kp)).exp).const_mul (8 * g / el)
  rw [hder.deriv]
  ring

/-- The reciprocal of the derivative of w + log w with respect to w, which is the increase of the scaled facet length w per unit of log t, equals w/(1 + w). -/
theorem scaled_spacing_growth_per_log_time (w : ℝ) (hw : 0 < w) (hne : deriv (fun w ↦ w + log w) w ≠ 0) :
    1 / deriv (fun w ↦ w + log w) w = w / (1 + w) := by
  have hder : HasDerivAt (fun w ↦ w + log w) _ w :=
    (hasDerivAt_id' _).fun_add ((hasDerivAt_id' _).log (by positivity))
  rw [hder.deriv]
  field_simp
  ring

end CoarseningOfOneDimensionalMounds
